import Mathlib

/-!
# Centrifugal distortion dipole of a planar D3h ion: line strength factors and a model of CH₃⁺

Rotation induces in a D3h molecule a dipole μ± = ΘJ∓², driving Δk = ±3 transitions. Jq and kq are the rotational quantum numbers J and k. Lup, Lze, Ldn are the line strength factors 2(2J+1)⟨J,k+2;1,1|J′,k+3⟩² for J′ = J+1, J, J−1. Their closed forms, the mean squared moment Θ²{[J(J+1)−k²]²−2J(J+1)+5k²} and the energies B[J(J+1)−k²/2] are assumed.

In a planar CH₃⁺ model of charge Qt, three atoms of mass mm and fixed charge eh surround a central mass MM at distance rr. Along one in-plane axis, wtot is their summed displacement relative to the central atom, sv a common relative shift, and uC the central atom's displacement at fixed centre of mass. The coordinate vv stretches the triangle along x and compresses it along y, giving I_xx = 3·mm·(rr−vv)²/2. Bs is B/ħ²; dBv is the vv-derivative of 1/(2I_xx) at zero.
-/

open Real

namespace CentrifugalDistortionDipoleOfAPlanar

/-- With the centre of mass fixed, the displaced outer charges eh and central charge Qt − 3·eh give a dipole component equal to wtot times the effective charge eh − Qt·mm/(MM + 3·mm). -/
theorem dipole_eq_effective_charge_mul_displacement (mm MM eh Qt wtot uC : ℝ) (hmm : 0 < mm) (hMM : 0 < MM) (heh : 0 < eh) (hQt : 0 < Qt)
    (euC : uC = (-mm) * wtot / (MM + 3 * mm)) :
    eh * (wtot + 3 * uC) + (Qt - 3 * eh) * uC = (eh - Qt * mm / (MM + 3 * mm)) * wtot := by
  subst euC
  ring

/-- For J > 0, the factors L of the three branches J′ = J + 1, J and J − 1 of the transition k → k + 3 add up to 2(2J + 1). -/
theorem line_strength_factors_sum (Jq kq Ldn Lup Lze : ℝ) (hJq : 0 < Jq) (eLdn : Ldn = (Jq - kq - 2) * (Jq - kq - 3) / Jq)
    (eLup : Lup = (Jq + kq + 3) * (Jq + kq + 4) / (Jq + 1))
    (eLze : Lze = (2 * Jq + 1) * (Jq - kq - 2) * (Jq + kq + 3) / (Jq * (Jq + 1))) :
    Lup + Lze + Ldn = 2 * (2 * Jq + 1) := by
  subst eLze eLup eLdn
  field_simp
  ring

/-- At k = 0, the expression for the mean squared moment, in units of Θ², equals (J − 1)J(J + 1)(J + 2). -/
theorem mean_squared_moment_at_k_zero (Jq : ℝ) (hJq : 0 < Jq) :
    (Jq * (Jq + 1) - 0 ^ 2) ^ 2 - 2 * Jq * (Jq + 1) + 5 * 0 ^ 2 = (Jq - 1) * Jq * (Jq + 1) * (Jq + 2) := by
  ring

/-- When the outer triangle shifts by sv against the central atom with the centre of mass fixed, the mass-weighted sum of squared displacements is sv² times the reduced mass 3·mm·MM/(MM + 3·mm). -/
theorem reduced_mass_of_triangle_shift (mm MM sv : ℝ) (hmm : 0 < mm) (hMM : 0 < MM) :
    MM * ((-mm) * (3 * sv) / (MM + 3 * mm)) ^ 2 + 3 * mm * (sv + (-mm) * (3 * sv) / (MM + 3 * mm)) ^ 2 = 3 * mm * MM / (MM + 3 * mm) * sv ^ 2 := by
  field_simp
  ring

/-- At equilibrium, the rotational constant about x in units of ħ², 1/(2I_xx), has the derivative 2·Bs/rr with respect to the distortion vv. -/
theorem rotational_constant_derivative_under_triangle_distortion (rr mm Bs dBv : ℝ) (hrr : 0 < rr) (hmm : 0 < mm)
    (hne : 2 * (2 * mm * 3 * (rr - 0) ^ 2 / 4) ≠ 0) (eBs : Bs = 1 / (3 * mm * rr ^ 2))
    (edBv : dBv = deriv (fun vv ↦ 1 / (2 * (2 * mm * 3 * (rr - vv) ^ 2 / 4))) 0) :
    dBv = 2 * Bs / rr := by
  subst edBv eBs
  have hder : HasDerivAt (fun vv ↦ 1 / (2 * (2 * mm * 3 * (rr - vv) ^ 2 / 4))) _ 0 :=
    (hasDerivAt_const _ 1).fun_div ((((((hasDerivAt_id' _).const_sub rr).fun_pow 2).const_mul (2 * mm * 3)).div_const 4).const_mul 2) (by positivity)
  rw [hder.deriv]
  grind

/-- The rigid-rotor energy of the level (J + 1, k = 2) exceeds that of the level (J, k = −1) by 2J + ½, in units of B. -/
theorem line_position_k_minus_one_to_two (Jq : ℝ) (hJq : 0 < Jq) :
    (Jq + 1) * (Jq + 2) - 2 ^ 2 / 2 - (Jq * (Jq + 1) - 1 / 2) = 2 * Jq + 1 / 2 := by
  ring

end CentrifugalDistortionDipoleOfAPlanar
